import Mathlib

/-!
# Quadrupole hyperfine structure of a symmetric top at high J

A symmetric top (rotational quantum numbers J=Jq, K=Kq) has one axial nucleus of spin I=Is. Quadrupole coupling, with constant χ=eQq/h, is the only hyperfine interaction, treated in first order. Casimir's energy formula is assumed: E/h = χ(3K²/(J(J+1))−1)Y.

With total angular momentum F, mq=m=F−J, xq=x=J+1/2, SS=I(I+1), and Cq is the eigenvalue of 2I·J. Yq is Casimir's function Y; Yfive is its form in x, whose numerator has constant term rm.

For I=3/2, Yp3, Yp1, Ym1, Ym3 are Y at m = 3/2, 1/2, −1/2, −3/2. In the line J→J+1, ΔK=0, with nq=n=J+1, the components F→F+1 form two ±m pairs. To leading order in 1/n at fixed K/n, χ·leadx is the frequency splitting ν(|m|)−ν(−|m|) within either pair, and χ·sepleadx is the pair separation: the centre of the |m|=1/2 pair minus that of the |m|=3/2 pair. These two leading expressions are taken as given.
-/

open Real

namespace QuadrupoleHyperfineStructureOfASymmetric

/-- With F = J + m and x = J + 1/2, the quantity C = F(F+1) − J(J+1) − I(I+1) equals 2xm + m² − I(I+1). -/
theorem spin_rotation_eigenvalue_in_x_and_m (xq Is mq Jq SS Cq : ℝ) (hxq : 0 < xq) (hIs : 0 < Is) (eJq : Jq = xq - 1 / 2)
    (eSS : SS = Is * (Is + 1)) (eCq : Cq = (Jq + mq) * (Jq + mq + 1) - Jq * (Jq + 1) - SS) :
    Cq = 2 * xq * mq + mq ^ 2 - SS := by
  subst eCq eSS eJq
  ring

/-- Where the denominators are nonzero, Casimir's function equals [(3m² − S)x² + (3/2)m(2m² − 2S + 1)x + rm] / [8I(2I−1)(x² − 1)], with S = I(I+1) and rm = (3/4)(m² − S)(m² − S + 1) + S/4. -/
theorem casimir_function_in_x_and_m (xq Is mq SS rm Yfive Jq Cq Yq : ℝ) (hxq : 0 < xq) (hIs : 0 < Is)
    (hne : 8 * Is * (2 * Is - 1) * (xq ^ 2 - 1) ≠ 0)
    (hne1 : 2 * Is * (2 * Is - 1) * (2 * Jq - 1) * (2 * Jq + 3) ≠ 0)
    (eSS : SS = Is * (Is + 1))
    (erm : rm = 3 / 4 * (mq ^ 2 - SS) * (mq ^ 2 - SS + 1) + SS / 4)
    (eYfive : Yfive = ((3 * mq ^ 2 - SS) * xq ^ 2 + 3 / 2 * mq * (2 * mq ^ 2 - 2 * SS + 1) * xq + rm) / (8 * Is * (2 * Is - 1) * (xq ^ 2 - 1)))
    (eJq : Jq = xq - 1 / 2) (eCq : Cq = (Jq + mq) * (Jq + mq + 1) - Jq * (Jq + 1) - SS)
    (eYq : Yq = (3 / 4 * Cq * (Cq + 1) - SS * Jq * (Jq + 1)) / (2 * Is * (2 * Is - 1) * (2 * Jq - 1) * (2 * Jq + 3))) :
    Yq = Yfive := by
  subst eYq eCq eJq eYfive erm eSS
  ring

/-- For I = 3/2 and F = J + 3/2, Casimir's function equals 1/8 − 3(x − 1)/(16(x² − 1)). -/
theorem casimir_function_spin_three_halves_m_plus_three_halves (xq Yp3 : ℝ) (hxq : 0 < xq)
    (hne : 2 * (3 / 2) * (2 * (3 / 2) - 1) * (2 * (xq - 1 / 2) - 1) * (2 * (xq - 1 / 2) + 3) ≠ 0)
    (hne1 : 16 * (xq ^ 2 - 1) ≠ 0)
    (eYp3 : Yp3 = (3 / 4 * ((xq - 1 / 2 + 3 / 2) * (xq - 1 / 2 + 3 / 2 + 1) - (xq - 1 / 2) * (xq - 1 / 2 + 1) - 3 / 2 * (3 / 2 + 1)) * ((xq - 1 / 2 + 3 / 2) * (xq - 1 / 2 + 3 / 2 + 1) - (xq - 1 / 2) * (xq - 1 / 2 + 1) - 3 / 2 * (3 / 2 + 1) + 1) - 3 / 2 * (3 / 2 + 1) * (xq - 1 / 2) * (xq - 1 / 2 + 1)) / (2 * (3 / 2) * (2 * (3 / 2) - 1) * (2 * (xq - 1 / 2) - 1) * (2 * (xq - 1 / 2) + 3))) :
    Yp3 = 1 / 8 - 3 * (xq - 1) / (16 * (xq ^ 2 - 1)) := by
  subst eYp3
  grind

/-- For I = 3/2 and F = J + 1/2, Casimir's function equals −1/8 − 3(x − 1)/(16(x² − 1)). -/
theorem casimir_function_spin_three_halves_m_plus_half (xq Yp1 : ℝ) (hxq : 0 < xq)
    (hne : 2 * (3 / 2) * (2 * (3 / 2) - 1) * (2 * (xq - 1 / 2) - 1) * (2 * (xq - 1 / 2) + 3) ≠ 0)
    (hne1 : 16 * (xq ^ 2 - 1) ≠ 0)
    (eYp1 : Yp1 = (3 / 4 * ((xq - 1 / 2 + 1 / 2) * (xq - 1 / 2 + 1 / 2 + 1) - (xq - 1 / 2) * (xq - 1 / 2 + 1) - 3 / 2 * (3 / 2 + 1)) * ((xq - 1 / 2 + 1 / 2) * (xq - 1 / 2 + 1 / 2 + 1) - (xq - 1 / 2) * (xq - 1 / 2 + 1) - 3 / 2 * (3 / 2 + 1) + 1) - 3 / 2 * (3 / 2 + 1) * (xq - 1 / 2) * (xq - 1 / 2 + 1)) / (2 * (3 / 2) * (2 * (3 / 2) - 1) * (2 * (xq - 1 / 2) - 1) * (2 * (xq - 1 / 2) + 3))) :
    Yp1 = (-1) / 8 - 3 * (xq - 1) / (16 * (xq ^ 2 - 1)) := by
  subst eYp1
  grind

/-- For I = 3/2 and F = J − 1/2, Casimir's function equals −1/8 + 3(x + 1)/(16(x² − 1)). -/
theorem casimir_function_spin_three_halves_m_minus_half (xq Ym1 : ℝ) (hxq : 0 < xq)
    (hne : 2 * (3 / 2) * (2 * (3 / 2) - 1) * (2 * (xq - 1 / 2) - 1) * (2 * (xq - 1 / 2) + 3) ≠ 0)
    (hne1 : 16 * (xq ^ 2 - 1) ≠ 0)
    (eYm1 : Ym1 = (3 / 4 * ((xq - 1 / 2 + (-1) / 2) * (xq - 1 / 2 + (-1) / 2 + 1) - (xq - 1 / 2) * (xq - 1 / 2 + 1) - 3 / 2 * (3 / 2 + 1)) * ((xq - 1 / 2 + (-1) / 2) * (xq - 1 / 2 + (-1) / 2 + 1) - (xq - 1 / 2) * (xq - 1 / 2 + 1) - 3 / 2 * (3 / 2 + 1) + 1) - 3 / 2 * (3 / 2 + 1) * (xq - 1 / 2) * (xq - 1 / 2 + 1)) / (2 * (3 / 2) * (2 * (3 / 2) - 1) * (2 * (xq - 1 / 2) - 1) * (2 * (xq - 1 / 2) + 3))) :
    Ym1 = (-1) / 8 - 3 * ((-xq) - 1) / (16 * (xq ^ 2 - 1)) := by
  subst eYm1
  grind

/-- For I = 3/2 and F = J − 3/2, Casimir's function equals 1/8 + 3(x + 1)/(16(x² − 1)). -/
theorem casimir_function_spin_three_halves_m_minus_three_halves (xq Ym3 : ℝ) (hxq : 0 < xq)
    (hne : 2 * (3 / 2) * (2 * (3 / 2) - 1) * (2 * (xq - 1 / 2) - 1) * (2 * (xq - 1 / 2) + 3) ≠ 0)
    (hne1 : 16 * (xq ^ 2 - 1) ≠ 0)
    (eYm3 : Ym3 = (3 / 4 * ((xq - 1 / 2 + (-3) / 2) * (xq - 1 / 2 + (-3) / 2 + 1) - (xq - 1 / 2) * (xq - 1 / 2 + 1) - 3 / 2 * (3 / 2 + 1)) * ((xq - 1 / 2 + (-3) / 2) * (xq - 1 / 2 + (-3) / 2 + 1) - (xq - 1 / 2) * (xq - 1 / 2 + 1) - 3 / 2 * (3 / 2 + 1) + 1) - 3 / 2 * (3 / 2 + 1) * (xq - 1 / 2) * (xq - 1 / 2 + 1)) / (2 * (3 / 2) * (2 * (3 / 2) - 1) * (2 * (xq - 1 / 2) - 1) * (2 * (xq - 1 / 2) + 3))) :
    Ym3 = 1 / 8 - 3 * ((-xq) - 1) / (16 * (xq ^ 2 - 1)) := by
  subst eYm3
  grind

/-- For I = 3/2 and K > 0, the leading splitting within a ±m pair divided by the leading separation of the pairs is (9K² − n²)/(4nK²). -/
theorem leading_splitting_to_separation_ratio (nq Kq leadx sepleadx : ℝ) (hnq : 0 < nq) (hKq : 0 < Kq)
    (eleadx : leadx = 3 / (8 * nq ^ 2) * (9 * Kq ^ 2 / nq ^ 2 - 1))
    (esepleadx : sepleadx = 3 * Kq ^ 2 / (2 * nq ^ 3)) :
    leadx / sepleadx = (9 * Kq ^ 2 - nq ^ 2) / (4 * nq * Kq ^ 2) := by
  subst esepleadx eleadx
  field_simp
  ring

/-- At K = n/√(4n + 9), with K treated as continuous, the ratio of the leading splitting to the leading pair separation is −1: the two are equal in magnitude and opposite in sign. -/
theorem leading_ratio_eq_neg_one_at_crossover (nq : ℝ) (hnq : 0 < nq) :
    3 / (8 * nq ^ 2) * (9 * (nq / √(4 * nq + 9)) ^ 2 / nq ^ 2 - 1) / (3 * (nq / √(4 * nq + 9)) ^ 2 / (2 * nq ^ 3)) = -1 := by
  field_simp
  rw [Real.sq_sqrt (by positivity)]
  ring

end QuadrupoleHyperfineStructureOfASymmetric
